import Mathlib

/-!
# The Tozer–De Proft relation: a two-site model, energy curvature and error terms

EN is the N-electron ground-state energy, Ii the ionisation energy, Aa the electron affinity, Dd the derivative discontinuity, q a fraction of an electron, s an ensemble weight. A semilocal potential averaging over the discontinuity has HOMO and LUMO levels ε_H=−Ii+Dd/2 and ε_L=−Aa−Dd/2, giving the Tozer–De Proft relation Aa=−(ε_H+ε_L)−Ii. Errors added to ε_H, ε_L, Ii are dH, dL, dI.

In a two-site model with hopping −t and on-site repulsion U, one, two and three electrons have energies −t, E2s and U−t. The Hartree-exchange-correlation potential is um just below two electrons and up just above. The local approximation, U·nn²/4 per site of occupation nn, gives levels U/2−t and U/2+t.

For the curvature results, the semilocal energy is assumed exact at integers and quadratic between, with second derivatives km below N and kp above; Elow and Eother are its values at N−q and N−1+q.
-/

open Real

namespace TheTozerDeProftRelationA

/-- Weighting the ground-state energies for N−1, N and N+1 electrons by s, 1−q−2s and q+s gives the straight-line value EN − q·Aa plus s times the fundamental gap Ii − Aa. -/
theorem three_state_ensemble_energy (q EN Ii Aa s : ℝ) (hq : 0 < q) (hs : 0 < s) :
    s * (EN + Ii) + (1 - q - 2 * s) * EN + (q + s) * (EN - Aa) = EN - q * Aa + s * (Ii - Aa) := by
  ring

/-- In the two-site model, the Hartree-exchange-correlation potential jumps by √(U² + 16t²) − 4t at two electrons. -/
theorem two_site_potential_jump (t U E2s um up : ℝ) (ht : 0 < t) (hU : 0 < U)
    (eE2s : E2s = (U - √(U ^ 2 + 16 * t ^ 2)) / 2) (eum : um = E2s - (-t) + t)
    (eup : up = U - t - E2s - t) :
    up - um = √(U ^ 2 + 16 * t ^ 2) - 4 * t := by
  subst eup eum eE2s
  ring

/-- In the two-site model, the mean of the two one-sided potentials equals the local potential, the derivative of U·nn²/4 with respect to the site occupation, at nn = 1. -/
theorem two_site_local_potential_is_mean_of_limits (t U E2s um up : ℝ) (ht : 0 < t) (hU : 0 < U)
    (eE2s : E2s = (U - √(U ^ 2 + 16 * t ^ 2)) / 2) (eum : um = E2s - (-t) + t)
    (eup : up = U - t - E2s - t) :
    (up + um) / 2 = deriv (fun nn ↦ U * nn ^ 2 / 4) 1 := by
  subst eup eum eE2s
  have hder : HasDerivAt (fun nn ↦ U * nn ^ 2 / 4) _ 1 :=
    (((hasDerivAt_id' _).fun_pow 2).const_mul U).div_const 4
  rw [hder.deriv]
  ring

/-- In the two-site model, twice the sum of the ionisation energy −t − E2s and the HOMO level U/2 − t of the local approximation equals the jump of the potential. -/
theorem two_site_jump_from_ionisation_energy_and_homo (t U E2s um up : ℝ) (ht : 0 < t) (hU : 0 < U)
    (eE2s : E2s = (U - √(U ^ 2 + 16 * t ^ 2)) / 2) (eum : um = E2s - (-t) + t)
    (eup : up = U - t - E2s - t) :
    2 * ((-t) - E2s + (U / 2 - t)) = up - um := by
  subst eup eum eE2s
  ring

/-- In the two-site model, minus the sum of the levels U/2 − t and U/2 + t, less the ionisation energy, equals the exact affinity: the two-electron energy minus the three-electron energy. -/
theorem two_site_tozer_de_proft_gives_exact_affinity (t U E2s : ℝ) (ht : 0 < t) (hU : 0 < U) (eE2s : E2s = (U - √(U ^ 2 + 16 * t ^ 2)) / 2) :
    (-(U / 2 - t + (U / 2 + t))) - ((-t) - E2s) = E2s - (U - t) := by
  subst eE2s
  ring

/-- For two separated copies sharing one hole in fractions q and 1−q, the quadratic semilocal energies sum to the N-electron energy plus the (N−1)-electron energy, minus km·q(1−q). -/
theorem shared_hole_energy (q EN Ii km Elow Eother : ℝ) (hq : 0 < q) (hkm : 0 < km)
    (eElow : Elow = EN + q * Ii - km * q * (1 - q) / 2)
    (eEother : Eother = EN + (1 - q) * Ii - km * (1 - q) * q / 2) :
    Elow + Eother = EN + (EN + Ii) - km * q * (1 - q) := by
  subst eEother eElow
  ring

/-- With the quadratic semilocal energy, a hole shared evenly between two separated copies lies km/4 below the energy 2·EN + Ii of a hole localised on one copy. -/
theorem evenly_shared_hole_lowered_by_quarter_curvature (EN Ii km : ℝ) (hkm : 0 < km) :
    EN + 1 / 2 * Ii - km * (1 / 2) * (1 - 1 / 2) / 2 + (EN + (1 - 1 / 2) * Ii - km * (1 - 1 / 2) * (1 / 2) / 2) - (2 * EN + Ii) = (-km) / 4 := by
  ring

/-- If the HOMO level is off by dH and the ionisation energy by dI, twice their sum differs from the discontinuity Dd by 2(dH + dI). -/
theorem discontinuity_estimate_error (Ii dH dI Dd : ℝ) (hDd : 0 < Dd) :
    2 * (Ii + dI + ((-Ii) + Dd / 2 + dH)) - Dd = 2 * (dH + dI) := by
  ring

/-- If the HOMO level, LUMO level and ionisation energy are off by dH, dL and dI, the Tozer–De Proft estimate minus the true affinity is −(dH + dL + dI). -/
theorem affinity_estimate_error (Ii Aa dH dL dI Dd : ℝ) (hDd : 0 < Dd) :
    (-((-Ii) + Dd / 2 + dH + ((-Aa) - Dd / 2 + dL))) - (Ii + dI) - Aa = -(dH + dL + dI) := by
  ring

end TheTozerDeProftRelationA
